import Mathlib

/-!
# Fresnel coefficient identities for a thin film on a substrate

A plane light wave arrives from vacuum (a), at angle φ from the normal, on a homogeneous isotropic film (f) covering a substrate (m). The interfaces are flat and the media nonmagnetic. Medium j has relative permittivity εⱼ, and qⱼ = √(εⱼ − sin²φ) is its normal wave-vector component in units of 2π/λ, with λ the vacuum wavelength. Ya, Yf and Ym stand for qⱼ (s polarization) or qⱼ/εⱼ (p polarization) in the three media; the theorems take them to be positive real numbers.

The Fresnel reflection coefficients of the vacuum–film and film–substrate interfaces are raf = (Ya − Yf)/(Ya + Yf) and rfm = (Yf − Ym)/(Yf + Ym). Dn = (Ya + Yf)(Yf + Ym) is the product of their denominators. The theorems rewrite three combinations of raf and rfm that occur when the Airy reflection formula is expanded to first order in film thickness.
-/

open Real

namespace FresnelCoefficientIdentitiesForAThin

/-- The sum raf + rfm of the Fresnel coefficients of the two interfaces equals 2·Yf·(Ya − Ym)/Dn. -/
theorem sum_of_fresnel_coefficients (Ya Yf Ym Dn raf rfm : ℝ) (hYa : 0 < Ya) (hYf : 0 < Yf) (hYm : 0 < Ym)
    (eDn : Dn = (Ya + Yf) * (Yf + Ym)) (eraf : raf = (Ya - Yf) / (Ya + Yf))
    (erfm : rfm = (Yf - Ym) / (Yf + Ym)) :
    raf + rfm = 2 * Yf * (Ya - Ym) / Dn := by
  subst erfm eraf eDn
  field_simp
  ring

/-- One plus the product of the two Fresnel coefficients, 1 + raf·rfm, equals 2·Yf·(Ya + Ym)/Dn. -/
theorem one_plus_product_of_fresnel_coefficients (Ya Yf Ym Dn raf rfm : ℝ) (hYa : 0 < Ya) (hYf : 0 < Yf) (hYm : 0 < Ym)
    (eDn : Dn = (Ya + Yf) * (Yf + Ym)) (eraf : raf = (Ya - Yf) / (Ya + Yf))
    (erfm : rfm = (Yf - Ym) / (Yf + Ym)) :
    1 + raf * rfm = 2 * Yf * (Ya + Ym) / Dn := by
  subst erfm eraf eDn
  field_simp
  ring

/-- The film–substrate coefficient rfm times 1 − raf², where raf is the vacuum–film coefficient, equals 4·Ya·Yf·(Yf² − Ym²)/Dn². -/
theorem substrate_reflection_times_one_minus_top_reflection_squared (Ya Yf Ym Dn raf rfm : ℝ) (hYa : 0 < Ya) (hYf : 0 < Yf) (hYm : 0 < Ym)
    (eDn : Dn = (Ya + Yf) * (Yf + Ym)) (eraf : raf = (Ya - Yf) / (Ya + Yf))
    (erfm : rfm = (Yf - Ym) / (Yf + Ym)) :
    rfm * (1 - raf ^ 2) = 4 * Ya * Yf * (Yf ^ 2 - Ym ^ 2) / Dn ^ 2 := by
  subst erfm eraf eDn
  field_simp
  ring

end FresnelCoefficientIdentitiesForAThin
